import Mathlib

/-!
# Planarisation of a crystal overgrowing mask stripes

Crystal grows from windows sideways over mask stripes of width ms. At time ts = 0 it is level with the mask top, from which heights are measured. It is bounded by a flat top and plane facets that start at the mask edges, tilted by the angle th to the substrate. Top and facets advance at constant normal rates vt and vf, with ratio rs = vf/vt; hs is the top's height. A facet meets the mask at the toe and the top at the shoulder, whose horizontal velocity towards the mask centre is us = (vf − vt·cos th)/sin th. Merging facets form a V-groove, which for rs > cos th closes at the planarisation thickness hps = ms·sin th/(2(rs − cos th)). Hs is a prescribed thickness, and zs is the height at ts = 0 of a horizontal level rising at vt.
-/

open Real

namespace PlanarisationOfACrystalOvergrowingMask

/-- The toe position vf·ts/sin th minus the shoulder position us·ts equals the top's height vt·ts times cot th. -/
theorem toe_lead_over_shoulder (th vt vf ts us : ℝ) (hth : 0 < th) (hvt : 0 < vt) (hvf : 0 < vf) (hts : 0 < ts)
    (hne : sin th ≠ 0) (eus : us = (vf - vt * cos th) / sin th) :
    vf * ts / sin th - us * ts = vt * ts * cos th / sin th := by
  subst eus
  ring

/-- The height (vf·ts − ms·sin th/2)/cos th of the groove's vertex has the time derivative vf/cos th. -/
theorem groove_vertex_rise_rate (th vf ms ts : ℝ) (hth : 0 < th) (hvf : 0 < vf) (hms : 0 < ms) (hts : 0 < ts)
    (hne : cos th ≠ 0) :
    deriv (fun ts ↦ (vf * ts - ms * sin th / 2) / cos th) ts = vf / cos th := by
  have hder : HasDerivAt (fun ts ↦ (vf * ts - ms * sin th / 2) / cos th) _ ts :=
    (((hasDerivAt_id' _).const_mul vf).sub_const (ms * sin th / 2)).div_const (cos th)
  rw [hder.deriv]
  ring

/-- At rs = cos th, the groove depth ms·tan th/2 − hs·(rs − cos th)/cos th equals ms·tan th/2, whatever the thickness hs. -/
theorem groove_depth_at_critical_rate_ratio (th ms hs : ℝ) (hth : 0 < th) (hms : 0 < ms) (hhs : 0 < hs) (hne : cos th ≠ 0) :
    ms * tan th / 2 - hs * (cos th - cos th) / cos th = ms * tan th / 2 := by
  ring

/-- At the rising height zs + vt·ts, with zs > 0, the signed horizontal separation of the two facet planes over a mask stripe has the time derivative −2·us. -/
theorem facet_separation_rate_at_rising_level (th vt vf ms ts zs us : ℝ) (hth : 0 < th) (hvt : 0 < vt) (hvf : 0 < vf) (hms : 0 < ms)
    (hts : 0 < ts) (hzs : 0 < zs) (hne : sin th ≠ 0) (eus : us = (vf - vt * cos th) / sin th) :
    deriv (fun ts ↦ ms - 2 * (vf * ts - (zs + vt * ts) * cos th) / sin th) ts = (-2) * us := by
  subst eus
  have hder : HasDerivAt (fun ts ↦ ms - 2 * (vf * ts - (zs + vt * ts) * cos th) / sin th) _ ts :=
    (((((hasDerivAt_id' _).const_mul vf).fun_sub ((((hasDerivAt_id' _).const_mul vt).const_add zs).mul_const (cos th))).const_mul 2).div_const (sin th)).const_sub ms
  rw [hder.deriv]
  ring

/-- At fixed mask width and facet tilt, the logarithmic sensitivity (rs/hps)·d(hps)/d(rs) of the planarisation thickness to the rate ratio equals −rs/(rs − cos th). -/
theorem planarisation_thickness_log_sensitivity (th rs ms hps : ℝ) (hth : 0 < th) (hrs : 0 < rs) (hms : 0 < ms)
    (hne : 2 * (rs - cos th) ≠ 0) (hne1 : hps ≠ 0) (hne2 : rs - cos th ≠ 0)
    (ehps : hps = ms * sin th / (2 * (rs - cos th))) :
    rs * deriv (fun rs ↦ ms * sin th / (2 * (rs - cos th))) rs / hps = (-rs) / (rs - cos th) := by
  subst ehps
  have hder : HasDerivAt (fun rs ↦ ms * sin th / (2 * (rs - cos th))) _ rs :=
    (hasDerivAt_const _ (ms * sin th)).fun_div (((hasDerivAt_id' _).sub_const (cos th)).const_mul 2) hne
  rw [hder.deriv]
  grind

/-- At the rate ratio rs = cos th + ms·sin th/(2·Hs), the expression for the planarisation thickness equals the prescribed thickness Hs. -/
theorem planarisation_thickness_at_limiting_rate_ratio (th ms Hs : ℝ) (hth : 0 < th) (hms : 0 < ms) (hHs : 0 < Hs)
    (hne : 2 * (cos th + ms * sin th / (2 * Hs) - cos th) ≠ 0) :
    ms * sin th / (2 * (cos th + ms * sin th / (2 * Hs) - cos th)) = Hs := by
  grind

/-- At the mask width ms = 2·Hs·(rs − cos th)/sin th, the expression for the planarisation thickness equals the prescribed thickness Hs. -/
theorem planarisation_thickness_at_limiting_mask_width (th rs Hs : ℝ) (hth : 0 < th) (hrs : 0 < rs) (hHs : 0 < Hs) (hne : 2 * (rs - cos th) ≠ 0)
    (hne1 : sin th ≠ 0) :
    2 * Hs * (rs - cos th) / sin th * sin th / (2 * (rs - cos th)) = Hs := by
  grind

end PlanarisationOfACrystalOvergrowingMask
